import Mathlib

/-!
# Metal flux in chlorine gettering: diffusion layer, total pressure and HCl fraction

A metal leaves a wafer by M + 2 HCl ⇌ MCl₂(g) + H₂. Gases are ideal and the surface is at equilibrium. The trace chloride diffuses steadily, without reacting or condensing, across a stagnant isothermal layer of independently set thickness bq into clean gas. Its number density at height z is then pq/(kk·Tq)·(1 − z/bq), where pq is its surface pressure, kk Boltzmann's constant and Tq the temperature.

With total pressure Pq and HCl mole fraction xq, the uniform HCl and H₂ pressures are xq·Pq and (1 − xq)·Pq. Equilibrium gives pq = Kq·aq·(xq·Pq)²/((1 − xq)·Pq), with Kq the dimensionless equilibrium constant and aq the metal's surface activity.

The chloride diffusivity is assumed independent of xq and inversely proportional to Pq, so the flux is proportional to xq²/(1 − xq). In the first theorem Dq is the diffusivity; in the second, the diffusivity is Dq/Pq.
-/

open Real

namespace MetalFluxInChlorineGetteringDiffusion

/-- For the linear chloride density profile, Fick's flux, −Dq times the derivative of the density with respect to the height z, equals Dq·pq/(bq·kk·Tq). -/
theorem fick_flux_of_linear_density_profile (Dq bq z kk Tq pq : ℝ) (hDq : 0 < Dq) (hbq : 0 < bq) (hz : 0 < z) (hkk : 0 < kk)
    (hTq : 0 < Tq) (hpq : 0 < pq) :
    (-Dq) * deriv (fun z ↦ pq / (kk * Tq) * (1 - z / bq)) z = Dq * pq / (bq * kk * Tq) := by
  have hder : HasDerivAt (fun z ↦ pq / (kk * Tq) * (1 - z / bq)) _ z :=
    (((hasDerivAt_id' _).div_const bq).const_sub 1).const_mul (pq / (kk * Tq))
  rw [hder.deriv]
  ring

/-- With diffusivity Dq/Pq and the equilibrium surface pressure of the dichloride, the flux expression has zero derivative with respect to the total pressure Pq, all other symbols held fixed. -/
theorem flux_derivative_in_total_pressure_eq_zero (Kq aq Dq bq kk Tq Pq xq : ℝ) (hKq : 0 < Kq) (haq : 0 < aq) (hDq : 0 < Dq) (hbq : 0 < bq)
    (hkk : 0 < kk) (hTq : 0 < Tq) (hPq : 0 < Pq) (hxq : 0 < xq) (hne : (1 - xq) * Pq ≠ 0) :
    deriv (fun Pq ↦ Dq / Pq * Kq * aq * (xq * Pq) ^ 2 / ((1 - xq) * Pq) / (bq * kk * Tq)) Pq = 0 := by
  have hder : HasDerivAt (fun Pq ↦ Dq / Pq * Kq * aq * (xq * Pq) ^ 2 / ((1 - xq) * Pq) / (bq * kk * Tq)) _ Pq :=
    ((((((hasDerivAt_const _ Dq).fun_div (hasDerivAt_id' _) (by positivity)).mul_const Kq).mul_const aq).fun_mul (((hasDerivAt_id' _).const_mul xq).fun_pow 2)).fun_div ((hasDerivAt_id' _).const_mul (1 - xq)) hne).div_const (bq * kk * Tq)
  rw [hder.deriv]
  field_simp
  ring

/-- Doubling the HCl mole fraction xq multiplies the factor xq²/(1 − xq) of the flux by 4(1 − xq)/(1 − 2·xq), for positive xq other than 1/2 and 1. -/
theorem flux_factor_ratio_on_doubling_hcl_fraction (xq : ℝ) (hxq : 0 < xq) (hne : xq ^ 2 / (1 - xq) ≠ 0) (hne1 : 1 - 2 * xq ≠ 0)
    (hne2 : 1 - xq ≠ 0) :
    (2 * xq) ^ 2 / (1 - 2 * xq) / (xq ^ 2 / (1 - xq)) = 4 * (1 - xq) / (1 - 2 * xq) := by
  field_simp
  ring

end MetalFluxInChlorineGetteringDiffusion
